import Mathlib

/-!
# Fluorine atom density in a pulsed SF₆ plasma

A pulsed SF₆ plasma etches silicon in a well-mixed reactor with a uniform F-atom density. In each cycle the source is on for a time a and then off for a time b. F atoms are produced at the constant rate g per unit volume while the source is on, and not at all while it is off. They are lost at the walls and at the silicon by first-order processes with the combined loss time s, the same in both phases, so the total loss rate per unit volume is the density divided by s. The density repeats from cycle to cycle, with the value top at switch-off and bot at switch-on. The density is non in the on-phase, at time t after switch-on, and noff in the off-phase, at time t after switch-off.
-/

open Real

namespace FluorineAtomDensityInAPulsed

/-- The time derivative of the on-phase F-atom density, given as an exponential relaxation towards g·s, equals the production rate minus the loss rate non/s. -/
theorem on_phase_density_satisfies_rate_equation (a b g s t top bot non : ℝ) (ha : 0 < a) (hb : 0 < b) (hg : 0 < g) (hs : 0 < s)
    (ht : 0 < t) (hne : 1 - exp ((-(a + b)) / s) ≠ 0)
    (etop : top = g * s * (1 - exp ((-a) / s)) / (1 - exp ((-(a + b)) / s)))
    (ebot : bot = top * exp ((-b) / s)) (enon : non = g * s + (bot - g * s) * exp ((-t) / s)) :
    deriv (fun t ↦ g * s + (g * s * (1 - exp ((-a) / s)) / (1 - exp ((-(a + b)) / s)) * exp ((-b) / s) - g * s) * exp ((-t) / s)) t = g - non / s := by
  subst enon ebot etop
  have hder : HasDerivAt (fun t ↦ g * s + (g * s * (1 - exp ((-a) / s)) / (1 - exp ((-(a + b)) / s)) * exp ((-b) / s) - g * s) * exp ((-t) / s)) _ t :=
    (((hasDerivAt_id' _).fun_neg.div_const s).exp.const_mul (g * s * (1 - exp ((-a) / s)) / (1 - exp ((-(a + b)) / s)) * exp ((-b) / s) - g * s)).const_add (g * s)
  rw [hder.deriv]
  field_simp
  ring

/-- The time derivative of the off-phase F-atom density, given as an exponential decay from top, equals minus the loss rate noff/s. -/
theorem off_phase_density_satisfies_rate_equation (a b g s t top noff : ℝ) (ha : 0 < a) (hb : 0 < b) (hg : 0 < g) (hs : 0 < s) (ht : 0 < t)
    (hne : 1 - exp ((-(a + b)) / s) ≠ 0)
    (etop : top = g * s * (1 - exp ((-a) / s)) / (1 - exp ((-(a + b)) / s)))
    (enoff : noff = top * exp ((-t) / s)) :
    deriv (fun t ↦ g * s * (1 - exp ((-a) / s)) / (1 - exp ((-(a + b)) / s)) * exp ((-t) / s)) t = (-noff) / s := by
  subst enoff etop
  have hder : HasDerivAt (fun t ↦ g * s * (1 - exp ((-a) / s)) / (1 - exp ((-(a + b)) / s)) * exp ((-t) / s)) _ t :=
    ((hasDerivAt_id' _).fun_neg.div_const s).exp.const_mul (g * s * (1 - exp ((-a) / s)) / (1 - exp ((-(a + b)) / s)))
  rw [hder.deriv]
  ring

end FluorineAtomDensityInAPulsed
